import Mathlib

/-!
# Dimer curvature and the saddle of a model Cu(111) island edge

The dimer method finds a potential's softest direction by rotating a pair of images. For vanishing dimer length, after rotation by angle ph from unit vector N towards perpendicular unit vector Θ, the curvature is
hn·cos²(ph) + 2·hm·sin(ph)·cos(ph) + ht·sin²(ph),
with Hessian elements hn = H_NN, ht = H_ΘΘ, hm = H_NΘ.

A Cu atom hopping along an island edge on Cu(111) is modelled by the assumed potential
V = (Es/2)(1+cos(qs·x)) + (ks/2)[y − (ws/2)(1+cos(qs·x))]²,
with x along the edge and y pointing away from the island. Es is the barrier, ks the transverse stiffness, ws the valley's outward bow, and qs = 2π/(hop length), all positive. The saddle lies at (0, ws). There, kaps = Es·qs²/2 is −∂²V/∂x², and gms = ks·ws·qs²/2 is ∂³V/∂x²∂y.
-/

open Real

namespace DimerCurvatureAndTheSaddleOf

/-- The derivative of the dimer curvature with respect to the rotation angle at ph = 0 is 2·hm, twice the mixed Hessian element. -/
theorem initial_curvature_slope_eq_twice_mixed_hessian (hn ht hm : ℝ) :
    deriv (fun ph ↦ hn * (cos ph) ^ 2 + 2 * hm * sin ph * cos ph + ht * (sin ph) ^ 2) 0 = 2 * hm := by
  have hder : HasDerivAt (fun ph ↦ hn * (cos ph) ^ 2 + 2 * hm * sin ph * cos ph + ht * (sin ph) ^ 2) _ 0 :=
    ((((hasDerivAt_id' _).cos.fun_pow 2).const_mul hn).fun_add (((hasDerivAt_id' _).sin.const_mul (2 * hm)).fun_mul (hasDerivAt_id' _).cos)).fun_add (((hasDerivAt_id' _).sin.fun_pow 2).const_mul ht)
  rw [hder.deriv]
  norm_num

/-- At the saddle (0, ws), the model potential equals the barrier Es. -/
theorem potential_at_saddle_eq_barrier (Es ks ws qs : ℝ) (hEs : 0 < Es) (hks : 0 < ks) (hws : 0 < ws) (hqs : 0 < qs) :
    Es / 2 * (1 + cos (qs * 0)) + ks / 2 * (ws - ws / 2 * (1 + cos (qs * 0))) ^ 2 = Es := by
  norm_num

/-- The force component along the edge, −∂V/∂x, is zero at (0, ws). -/
theorem force_along_edge_vanishes_at_saddle (Es ks ws qs : ℝ) (hEs : 0 < Es) (hks : 0 < ks) (hws : 0 < ws) (hqs : 0 < qs) :
    -deriv (fun x ↦ Es / 2 * (1 + cos (qs * x)) + ks / 2 * (ws - ws / 2 * (1 + cos (qs * x))) ^ 2) 0 = 0 := by
  have hder : HasDerivAt (fun x ↦ Es / 2 * (1 + cos (qs * x)) + ks / 2 * (ws - ws / 2 * (1 + cos (qs * x))) ^ 2) _ 0 :=
    ((((hasDerivAt_id' _).const_mul qs).cos.const_add 1).const_mul (Es / 2)).fun_add (((((((hasDerivAt_id' _).const_mul qs).cos.const_add 1).const_mul (ws / 2)).const_sub ws).fun_pow 2).const_mul (ks / 2))
  rw [hder.deriv]
  norm_num

/-- The force component perpendicular to the edge, −∂V/∂y, is zero at (0, ws). -/
theorem force_across_edge_vanishes_at_saddle (Es ks ws qs : ℝ) (hEs : 0 < Es) (hks : 0 < ks) (hws : 0 < ws) (hqs : 0 < qs) :
    -deriv (fun y ↦ Es / 2 * (1 + cos (qs * 0)) + ks / 2 * (y - ws / 2 * (1 + cos (qs * 0))) ^ 2) ws = 0 := by
  have hder : HasDerivAt (fun y ↦ Es / 2 * (1 + cos (qs * 0)) + ks / 2 * (y - ws / 2 * (1 + cos (qs * 0))) ^ 2) _ ws :=
    ((((hasDerivAt_id' _).sub_const (ws / 2 * (1 + cos (qs * 0)))).fun_pow 2).const_mul (ks / 2)).const_add (Es / 2 * (1 + cos (qs * 0)))
  rw [hder.deriv]
  norm_num

/-- The ratio of the coefficients kaps = Es·qs²/2 and gms = ks·ws·qs²/2 equals Es/(ks·ws), the barrier divided by the product of stiffness and bow. -/
theorem kappa_over_gamma_eq_barrier_over_stiffness_times_bow (Es ks ws qs gms kaps : ℝ) (hEs : 0 < Es) (hks : 0 < ks) (hws : 0 < ws) (hqs : 0 < qs)
    (egms : gms = ks * ws * qs ^ 2 / 2) (ekaps : kaps = Es * qs ^ 2 / 2) :
    kaps / gms = Es / (ks * ws) := by
  subst ekaps egms
  field_simp

end DimerCurvatureAndTheSaddleOf
